import Mathlib

/-!
# Infrared intensities of alkyl chains on a metal: field ratio and tangential-field correction

A monolayer of alkyl chains on a metal (z < 0, real permittivity −Ms) is probed by p-polarised infrared light with vacuum wavevector magnitude k. Here sn is the sine of the incidence angle, and zz = kz. Hm is the metal's exponential magnetic field profile, normalised to 1 at the surface. Gm is Eₓ/(iZ₀) in the same normalisation, with Eₓ the tangential electric field and Z₀ the vacuum impedance. Maxwell's equations supply the premise Gm = (dHm/dzz)/Ms.

Absorption is weak and chain azimuths are uniformly distributed. In the film, et is the ratio of mean square tangential to mean square normal electric field, and u2 is the squared normal component of the unit vector along a CH₂ stretch band's transition dipole. Rgen is the band's intensity divided by that in an otherwise identical isotropic layer; Rgen = 3[(2 − et)·u2 + et]/[2(1 + et)] is taken as a premise.
-/

open Real

namespace InfraredIntensitiesOfAlkylChainsOn

/-- For positive Ms and sn, the profile Hm = exp(√(Ms + sn²)·zz) with Gm = (dHm/dzz)/Ms has the ratio Gm/Hm = √(Ms + sn²)/Ms. This is stated for the metal's exponential profile continued to zz > 0. -/
theorem metal_exponential_profile_field_ratio (zz Ms sn Gm Hm : ℝ) (hzz : 0 < zz) (hMs : 0 < Ms) (hsn : 0 < sn)
    (eGm : Gm = deriv (fun zz ↦ exp (√(Ms + sn ^ 2) * zz)) zz / Ms)
    (eHm : Hm = exp (√(Ms + sn ^ 2) * zz)) :
    Gm / Hm = √(Ms + sn ^ 2) / Ms := by
  subst eHm eGm
  have hder : HasDerivAt (fun zz ↦ exp (√(Ms + sn ^ 2) * zz)) _ zz :=
    ((hasDerivAt_id' _).const_mul (√(Ms + sn ^ 2))).exp
  rw [hder.deriv]
  field_simp

/-- For positive et and u2 with et ≠ 2, solving the intensity ratio for the squared normal component of the dipole direction gives 3·u2 = [2(1 + et)·Rgen − 3·et]/(2 − et). -/
theorem intensity_ratio_solved_for_squared_normal_component (et u2 Rgen : ℝ) (het : 0 < et) (hu2 : 0 < u2) (hne : 2 - et ≠ 0)
    (eRgen : Rgen = 3 * ((2 - et) * u2 + et) / (2 * (1 + et))) :
    (2 * (1 + et) * Rgen - 3 * et) / (2 - et) = 3 * u2 := by
  subst eRgen
  field_simp
  ring

/-- For positive et and u2 with et ≠ 2, the intensity ratio corrected for the tangential field, Rgen − 3·et·(1 − Rgen)/(2 − et), equals 3·u2. -/
theorem corrected_ratio_eq_three_times_squared_normal_component (et u2 Rgen : ℝ) (het : 0 < et) (hu2 : 0 < u2) (hne : 2 - et ≠ 0)
    (eRgen : Rgen = 3 * ((2 - et) * u2 + et) / (2 * (1 + et))) :
    Rgen - 3 * et * (1 - Rgen) / (2 - et) = 3 * u2 := by
  subst eRgen
  field_simp
  ring

end InfraredIntensitiesOfAlkylChainsOn
